import Mathlib

/-!
# Popping of a resist crust: clamped strip, wall tension and popping temperature

A carbonised crust of thickness b covers the roof and sidewalls of a square resist core of side a. Trapped solvent loads it uniformly with vapour pressure p, with vacuum outside. In linear plate theory, roof and walls are clamped strips of bending stiffness D, with deflection p·x²(a − x)²/(24D) at distance x from an edge and bending moment p(a² − 6ay + 6y²)/12 at distance y. Forces and moments are per unit line length. The edge moment is pa²/12, and the walls put the roof under tension pa/2. The crust breaks when its peak stress reaches the fracture stress.

With q = b/a, the Clausius–Clapeyron equation gives the popping temperature 1/(1/T + k·ln(1 + q)). Here T is the popping temperature for pure bending, and k = R/L is the gas constant divided by the constant molar heat of vaporisation.
-/

open Real

namespace PoppingOfAResistCrustClamped

/-- The deflection p·x²(a − x)²/(24D) has zero slope at the edge x = 0. -/
theorem deflection_slope_zero_at_near_edge (a p D : ℝ) (ha : 0 < a) (hp : 0 < p) (hD : 0 < D) :
    deriv (fun x ↦ p * x ^ 2 * (a - x) ^ 2 / (24 * D)) 0 = 0 := by
  have hder : HasDerivAt (fun x ↦ p * x ^ 2 * (a - x) ^ 2 / (24 * D)) _ 0 :=
    ((((hasDerivAt_id' _).fun_pow 2).const_mul p).fun_mul (((hasDerivAt_id' _).const_sub a).fun_pow 2)).div_const (24 * D)
  rw [hder.deriv]
  ring

/-- The deflection p·x²(a − x)²/(24D) has zero slope at the edge x = a. -/
theorem deflection_slope_zero_at_far_edge (a p D : ℝ) (ha : 0 < a) (hp : 0 < p) (hD : 0 < D) :
    deriv (fun x ↦ p * x ^ 2 * (a - x) ^ 2 / (24 * D)) a = 0 := by
  have hder : HasDerivAt (fun x ↦ p * x ^ 2 * (a - x) ^ 2 / (24 * D)) _ a :=
    ((((hasDerivAt_id' _).fun_pow 2).const_mul p).fun_mul (((hasDerivAt_id' _).const_sub a).fun_pow 2)).div_const (24 * D)
  rw [hder.deriv]
  ring

/-- The moment terms −pa²/24 + pa²/8 + pab/4 + py²/2 − (pa/2)(y + b/2) add up to the clamped-strip bending moment p(a² − 6ay + 6y²)/12. The thickness b cancels. -/
theorem moment_sum_eq_clamped_strip_moment (y a b p : ℝ) (hy : 0 < y) (ha : 0 < a) (hb : 0 < b) (hp : 0 < p) :
    (-p) * a ^ 2 / 24 + p * a ^ 2 / 8 + p * a * b / 4 + p * y ^ 2 / 2 - p * a / 2 * (y + b / 2) = p * (a ^ 2 - 6 * a * y + 6 * y ^ 2) / 12 := by
  ring

/-- The bending stress from the edge moment pa²/12 plus the stress from the tension pa/2 equals the pure-bending stress pa²/(2b²) times 1 + b/a. -/
theorem peak_stress_with_tension_eq_bending_stress_times_factor (a b p : ℝ) (ha : 0 < a) (hb : 0 < b) (hp : 0 < p) :
    6 * (p * a ^ 2 / 12) / b ^ 2 + p * a / 2 / b = p * a ^ 2 / (2 * b ^ 2) * (1 + b / a) := by
  field_simp
  ring

/-- With T and k held fixed, the derivative of the popping temperature 1/(1/T + k·ln(1 + q)) with respect to the thickness-to-width ratio q is −kT² at q = 0. -/
theorem popping_temperature_slope_at_zero_thickness_ratio (k T : ℝ) (hk : 0 < k) (hT : 0 < T) (hne : 1 / T + k * log (1 + 0) ≠ 0) :
    deriv (fun q ↦ 1 / (1 / T + k * log (1 + q))) 0 = (-k) * T ^ 2 := by
  have hder : HasDerivAt (fun q ↦ 1 / (1 / T + k * log (1 + q))) _ 0 :=
    (hasDerivAt_const _ 1).fun_div (((((hasDerivAt_id' _).const_add 1).log (by positivity)).const_mul k).const_add (1 / T)) (by positivity)
  rw [hder.deriv]
  norm_num

end PoppingOfAResistCrustClamped
